import Mathlib

/-!
# Classical field ionisation of a donor in parabolic coordinates

A classical electron of mass m and energy −E_d moves around a donor, a fixed unscreened charge +q in a medium of permittivity ε. A uniform field F pushes it along x. At distance r its potential energy is −C/r − qFx, with C = q²/(4πε). Define r_d = C/E_d, F_c = E_d²/(4qC) and the reduced field f = F/F_c.

The parabolic coordinates are u = (r + x)/r_d and v = (r − x)/r_d, with conjugate momenta p_u, p_v in units of r_d√(mE_d). Without angular momentum about the axis, the energy equation in units of E_d is

2(u·p_u² + v·p_v²)/(u + v) − 2/(u + v) − f(u − v)/8 = −1.

With the separation constant b, it separates into u·p_u² = b − u/2 + fu²/16 and v·p_v² = 1 − b − v/2 − fv²/16.
-/

open Real

namespace ClassicalFieldIonisationOfADonor

/-- For u, v > 0, the squared u-derivatives of the axial position (u − v)/2 and of the distance from the axis √(uv), both in units of r_d, add up to (u + v)/(4u). -/
theorem parabolic_metric_coefficient_u (u v : ℝ) (hu : 0 < u) (hv : 0 < v) :
    (deriv (fun u ↦ (u - v) / 2) u) ^ 2 + (deriv (fun u ↦ √(u * v)) u) ^ 2 = (u + v) / (4 * u) := by
  have hder1 : HasDerivAt (fun u ↦ (u - v) / 2) _ u :=
    ((hasDerivAt_id' _).sub_const v).div_const 2
  have hder2 : HasDerivAt (fun u ↦ √(u * v)) _ u :=
    ((hasDerivAt_id' _).mul_const v).sqrt (by positivity)
  rw [hder1.deriv, hder2.deriv]
  field_simp
  rw [Real.sq_sqrt (by positivity)]
  ring

/-- For positive u, v, b and f, inserting the separated expressions for u·p_u² and v·p_v² into the energy gives −1 in units of E_d. -/
theorem separated_momenta_satisfy_energy_equation (u v b f : ℝ) (hu : 0 < u) (hv : 0 < v) (hb : 0 < b) (hf : 0 < f) :
    2 * (b - u / 2 + f * u ^ 2 / 16 + (1 - b - v / 2 - f * v ^ 2 / 16)) / (u + v) - 2 / (u + v) - f * (u - v) / 8 = -1 := by
  field_simp
  ring

/-- For positive b and f, the separated expression b − u/2 + fu²/16 for u·p_u² takes the value b − 1/f at u = 4/f. -/
theorem separated_u_expression_at_four_over_f (b f : ℝ) (hb : 0 < b) (hf : 0 < f) :
    b - 4 / f / 2 + f * (4 / f) ^ 2 / 16 = b - 1 / f := by
  field_simp
  ring

end ClassicalFieldIonisationOfADonor
